import Mathlib

/-!
# Flooding and stall of a liquid film in a packed tower

A steady, laminar, planar Newtonian film (thickness d, density rho, viscosity mu, wall distance y) wets vertical packing (specific area ap, void fraction ep) without slip, driven only by gravity gp and upward shear tau=fp·rg·u²/(2(ep−h)²). Here fp is a constant friction factor, rg the gas density, u the gas flux, h=ap·d the holdup. With x=h/ep, liquid load λ=3·mu·ap²·(liquid flux)/(rho·gp·ep³) and gas load G=3·fp·rg·ap·u²/(4·rho·gp·ep³), the film balance reads G=(1−x)²(x−λ/x²). Flooding is the maximum of G at fixed λ; lamx and GFx are λ and G when flooding occurs at x. The shear ratio is T=tau/(rho·gp·d)=(2/3)(1−λ/x³). Stall means the film surface is at rest. u₀ is u at G=4/27; usym is a liquid flux scale. The symbol w means 3x−1 at flooding, but the liquid flux in liquid_load_as_flux_ratio and T in surface_velocity_from_shear_ratio. In velocity_profile_zero, x means T.
-/

open Real

namespace FloodingAndStallOfALiquid

/-- The downward velocity profile v(y) = (rho·gp·(d·y − y²/2) − tau·y)/mu satisfies the shear condition mu·v′(d) = −tau at the film surface. -/
theorem velocity_profile_meets_surface_shear (d rho gp mu tau : ℝ) (hd : 0 < d) (hrho : 0 < rho) (hgp : 0 < gp) (hmu : 0 < mu)
    (htau : 0 < tau) :
    mu * deriv (fun y ↦ (rho * gp * (d * y - y ^ 2 / 2) - tau * y) / mu) d = -tau := by
  have hder : HasDerivAt (fun y ↦ (rho * gp * (d * y - y ^ 2 / 2) - tau * y) / mu) _ d :=
    (((((hasDerivAt_id' _).const_mul d).fun_sub (((hasDerivAt_id' _).fun_pow 2).div_const 2)).const_mul (rho * gp)).fun_sub ((hasDerivAt_id' _).const_mul tau)).div_const mu
  rw [hder.deriv]
  field_simp
  ring

/-- For liquid flux w, with Froude number Fr = ap·w²/gp and Reynolds number Re = rho·w/(mu·ap), the liquid load 3·Fr/(ep³·Re) equals w/usym, where usym = rho·gp·ep³/(3·mu·ap²). -/
theorem liquid_load_as_flux_ratio (rho gp mu ap ep w usym : ℝ) (hrho : 0 < rho) (hgp : 0 < gp) (hmu : 0 < mu)
    (hap : 0 < ap) (hep : 0 < ep) (hw : 0 < w)
    (eusym : usym = rho * gp * ep ^ 3 / (3 * mu * ap ^ 2)) :
    3 * (ap * w ^ 2 / gp) / (ep ^ 3 * rho * w / (mu * ap)) = w / usym := by
  subst eusym
  field_simp

/-- Inserting the flooding condition λ = x³(3x − 1)/2 into the film balance gives the gas load G = (3/2)·x·(1 − x)³. -/
theorem gas_load_at_flooding (x GFx lamx : ℝ) (hx : 0 < x) (eGFx : GFx = 3 * x * (1 - x) ^ 3 / 2)
    (elamx : lamx = x ^ 3 * (3 * x - 1) / 2) :
    (1 - x) ^ 2 * (x - lamx / x ^ 2) = GFx := by
  subst elamx eGFx
  field_simp
  ring

/-- The squared gas flux at gas load G = 4/27 is u₀² = (4/9)²·rho·gp·ep³/(fp·rg·ap). -/
theorem gas_flux_scale_squared (rho gp ap ep fp rg : ℝ) (hrho : 0 < rho) (hgp : 0 < gp) (hap : 0 < ap) (hep : 0 < ep)
    (hfp : 0 < fp) (hrg : 0 < rg) :
    4 / 27 * 4 * rho * gp * ep ^ 3 / (3 * fp * rg * ap) = (4 / 9) ^ 2 * rho * gp * ep ^ 3 / (fp * rg * ap) := by
  ring

/-- With the scaled flooding holdup written as x = (1 + w)/3, the liquid load λ = x³(3x − 1)/2 satisfies 54λ = w(1 + w)³. -/
theorem flooding_condition_in_excess_holdup (w : ℝ) (hw : 0 < w) :
    54 * (((1 + w) / 3) ^ 3 * (3 * ((1 + w) / 3) - 1) / 2) = w * (1 + w) ^ 3 := by
  ring

/-- With x = (1 + w)/3 and the flooding gas load G = (3/2)·x·(1 − x)³, the squared gas flux ratio (u/u₀)² = 27G/4 equals (1 + w)(1 − w/2)³. -/
theorem flooding_gas_flux_in_excess_holdup (w : ℝ) (hw : 0 < w) :
    27 * (3 * ((1 + w) / 3) * (1 - (1 + w) / 3) ^ 3 / 2) / 4 = (1 + w) * (1 - w / 2) ^ 3 := by
  ring

/-- At shear ratio w, the downward velocity of the film surface is rho·gp·d²·(1/2 − w)/mu. -/
theorem surface_velocity_from_shear_ratio (d rho gp mu w : ℝ) (hd : 0 < d) (hrho : 0 < rho) (hgp : 0 < gp) (hmu : 0 < mu)
    (hw : 0 < w) :
    (rho * gp * (d * d - d ^ 2 / 2) - w * rho * gp * d * d) / mu = rho * gp * d ^ 2 * (1 / 2 - w) / mu := by
  ring

/-- At shear ratio x, the expression for the velocity profile vanishes at y = 2(1 − x)·d. -/
theorem velocity_profile_zero (x d rho gp mu : ℝ) (hx : 0 < x) (hd : 0 < d) (hrho : 0 < rho) (hgp : 0 < gp)
    (hmu : 0 < mu) :
    (rho * gp * (d * (2 * (1 - x) * d) - (2 * (1 - x) * d) ^ 2 / 2) - x * rho * gp * d * (2 * (1 - x) * d)) / mu = 0 := by
  ring

/-- Under the flooding condition λ = x³(3x − 1)/2, the shear ratio (2/3)(1 − λ/x³) equals 1 − x. -/
theorem shear_ratio_at_flooding (x lamx : ℝ) (hx : 0 < x) (elamx : lamx = x ^ 3 * (3 * x - 1) / 2) :
    2 * (1 - lamx / x ^ 3) / 3 = 1 - x := by
  subst elamx
  field_simp
  ring

/-- When the liquid load and the scaled holdup satisfy λ = x³/4, the shear ratio takes the stall value 1/2. -/
theorem shear_ratio_at_stall (x : ℝ) (hx : 0 < x) :
    2 * (1 - x ^ 3 / 4 / x ^ 3) / 3 = 1 / 2 := by
  field_simp
  ring

/-- At stall, where λ = x³/4, the film balance gives the squared gas flux ratio (u/u₀)² = 27G/4 = (9/4)²·x·(1 − x)². -/
theorem gas_flux_at_stall (x : ℝ) (hx : 0 < x) :
    27 * ((1 - x) ^ 2 * (x - x ^ 3 / 4 / x ^ 2)) / 4 = (9 / 4) ^ 2 * x * (1 - x) ^ 2 := by
  field_simp
  ring

/-- At stall, where λ = x³/4, the expression 2λ − x³(3x − 1), a factor of the slope ∂G/∂x, equals 3x³(1/2 − x). -/
theorem gas_load_slope_factor_at_stall (x : ℝ) (hx : 0 < x) :
    2 * (x ^ 3 / 4) - x ^ 3 * (3 * x - 1) = 3 * x ^ 3 * (1 / 2 - x) := by
  ring

end FloodingAndStallOfALiquid
